import Mathlib

/-!
# The Bjerrum association constant of ion pairs

Bjerrum's model describes a dilute, classical, ideal mixture of free ions and ion pairs in a dielectric. A cation and an anion at separation r ≥ aa, the contact distance, have Coulomb energy −kBT·lam/r, where lam = |z₊z₋|·lB (charge numbers times Bjerrum length). The association constant K is 4π times the integral of the shell weight r²·exp(lam/r) from aa to lam/2. The variable y = lam/r is the binding energy in units of kBT, bb = lam/aa its contact value, and s = r − aa. Then K = 4π·lam³·Q(bb), with Q(bb) the integral of exp(y)/y⁴ from 2 to bb; at large bb, Q is compared with H(bb) = exp(bb)/bb⁴. Np is the number of pairs, Zp the partition function of one pair. For equal and opposite charges, kk = K·n, with n the total number density of each species.
-/

open Real

namespace TheBjerrumAssociationConstantOfIon

/-- The derivative of the shell weight r²·exp(lam/r) with respect to the separation r is (2r − lam)·exp(lam/r). -/
theorem shell_weight_derivative (r lam : ℝ) (hr : 0 < r) (hlam : 0 < lam) :
    deriv (fun r ↦ r ^ 2 * exp (lam / r)) r = (2 * r - lam) * exp (lam / r) := by
  have hder : HasDerivAt (fun r ↦ r ^ 2 * exp (lam / r)) _ r :=
    ((hasDerivAt_id' _).fun_pow 2).fun_mul ((hasDerivAt_const _ lam).fun_div (hasDerivAt_id' _) (by positivity)).exp
  rw [hder.deriv]
  field_simp
  ring

/-- The derivative with respect to Np of the pairs' free energy in units of kBT, Np·(ln(Np/Zp) − 1), is ln(Np/Zp), their chemical potential in the same units. -/
theorem pair_chemical_potential (Np Zp : ℝ) (hNp : 0 < Np) (hZp : 0 < Zp) :
    deriv (fun Np ↦ Np * (log (Np / Zp) - 1)) Np = log (Np / Zp) := by
  have hder : HasDerivAt (fun Np ↦ Np * (log (Np / Zp) - 1)) _ Np :=
    (hasDerivAt_id' _).fun_mul ((((hasDerivAt_id' _).div_const Zp).log (by positivity)).sub_const 1)
  rw [hder.deriv]
  field_simp
  ring

/-- Under the substitution r = lam/y, the shell weight multiplied by −dr/dy equals lam³·exp(y)/y⁴. -/
theorem shell_weight_in_binding_energy_variable (lam y : ℝ) (hlam : 0 < lam) (hy : 0 < y) :
    (lam / y) ^ 2 * exp (lam / (lam / y)) * (-deriv (fun y ↦ lam / y) y) = lam ^ 3 * exp y / y ^ 4 := by
  have hder : HasDerivAt (fun y ↦ lam / y) _ y :=
    (hasDerivAt_const _ lam).fun_div (hasDerivAt_id' _) (by positivity)
  rw [hder.deriv]
  field_simp
  ring

/-- The comparison function H(y) = exp(y)/y⁴ has the derivative (1 − 4/y)·exp(y)/y⁴. -/
theorem comparison_function_derivative (y : ℝ) (hy : 0 < y) :
    deriv (fun y ↦ exp y / y ^ 4) y = (1 - 4 / y) * exp y / y ^ 4 := by
  have hder : HasDerivAt (fun y ↦ exp y / y ^ 4) _ y :=
    (hasDerivAt_id' _).exp.fun_div ((hasDerivAt_id' _).fun_pow 4) (by positivity)
  rw [hder.deriv]
  field_simp
  ring

/-- With lam = aa·bb, the expression 4π·lam³·H(bb), obtained by replacing Q with H in the association constant, equals 4π·aa³·exp(bb)/bb. -/
theorem association_constant_with_comparison_function (bb aa : ℝ) (hbb : 0 < bb) (haa : 0 < aa) :
    4 * π * (aa * bb) ^ 3 * exp bb / bb ^ 4 = 4 * π * aa ^ 3 * exp bb / bb := by
  field_simp

/-- The integrand exp(y)/y⁴ of Q exceeds the derivative of H(y) by 4·exp(y)/y⁵. -/
theorem integrand_minus_comparison_function_derivative (y : ℝ) (hy : 0 < y) :
    exp y / y ^ 4 - deriv (fun y ↦ exp y / y ^ 4) y = 4 * exp y / y ^ 5 := by
  have hder : HasDerivAt (fun y ↦ exp y / y ^ 4) _ y :=
    (hasDerivAt_id' _).exp.fun_div ((hasDerivAt_id' _).fun_pow 4) (by positivity)
  rw [hder.deriv]
  field_simp
  ring

/-- The function H(y)/y = exp(y)/y⁵ has the derivative (1 − 5/y)·exp(y)/y⁵. -/
theorem comparison_function_over_y_derivative (y : ℝ) (hy : 0 < y) :
    deriv (fun y ↦ exp y / y ^ 5) y = (1 - 5 / y) * exp y / y ^ 5 := by
  have hder : HasDerivAt (fun y ↦ exp y / y ^ 5) _ y :=
    (hasDerivAt_id' _).exp.fun_div ((hasDerivAt_id' _).fun_pow 5) (by positivity)
  rw [hder.deriv]
  field_simp
  ring

/-- The derivative with respect to s of the binding energy in units of kBT, bb·aa/(aa + s), is −bb/aa at contact, s = 0. -/
theorem binding_energy_slope_at_contact (bb aa : ℝ) (hbb : 0 < bb) (haa : 0 < aa) (hne : aa + 0 ≠ 0) :
    deriv (fun s ↦ bb * aa / (aa + s)) 0 = (-bb) / aa := by
  have hder : HasDerivAt (fun s ↦ bb * aa / (aa + s)) _ 0 :=
    (hasDerivAt_const _ (bb * aa)).fun_div ((hasDerivAt_id' _).const_add aa) (by positivity)
  rw [hder.deriv]
  field_simp
  ring

/-- For kk > 0, the fraction of free ions f = 2/(1 + √(1 + 4·kk)) satisfies the mass-action equation 1 − f = kk·f². -/
theorem free_fraction_satisfies_mass_action (kk : ℝ) (hkk : 0 < kk) :
    1 - 2 / (1 + √(1 + 4 * kk)) = kk * (2 / (1 + √(1 + 4 * kk))) ^ 2 := by
  grind

/-- For kk > 0, the two expressions (√(1 + 4·kk) − 1)/(2·kk) and 2/(1 + √(1 + 4·kk)) for the fraction of free ions are equal. -/
theorem free_fraction_two_forms_agree (kk : ℝ) (hkk : 0 < kk) :
    (√(1 + 4 * kk) - 1) / (2 * kk) = 2 / (1 + √(1 + 4 * kk)) := by
  grind

end TheBjerrumAssociationConstantOfIon
